import Mathlib

/-!
# Derivatives for the paraxial axial point-spread function of a lens

An aberration-free lens with a uniform circular pupil and numerical aperture NA images a point on its axis into a homogeneous, lossless medium of refractive index n. The light is a monochromatic scalar field of vacuum wavelength λ. At the axial displacement z from the focal plane, the defocus parameter is u = π NA² z/(2nλ), half the paraxial defocus phase at the edge of the pupil. In the paraxial limit the field on the axis, normalized to its value at the focus, is S(u) = (sin u)/u apart from a phase factor of unit modulus, and the relative intensity is S(u)². The theorems give two derivatives used to find how this intensity falls from the focus to its first zero. Both assume u > 0, that is, an observation plane beyond the focus.
-/

open Real

namespace DerivativesForTheParaxialAxialPoint

/-- For u > 0, the derivative of the paraxial axial amplitude S(u) = (sin u)/u with respect to the defocus parameter u is (u cos u − sin u)/u². -/
theorem deriv_axial_amplitude (u : ℝ) (hu : 0 < u) :
    deriv (fun u ↦ sin u / u) u = (u * cos u - sin u) / u ^ 2 := by
  have hder : HasDerivAt (fun u ↦ sin u / u) _ u :=
    (hasDerivAt_id' _).sin.fun_div (hasDerivAt_id' _) (by positivity)
  rw [hder.deriv]
  ring

/-- For u > 0, the numerator u cos u − sin u of the slope S′(u) has the derivative −u sin u with respect to u. -/
theorem deriv_numerator_of_axial_amplitude_slope (u : ℝ) (hu : 0 < u) :
    deriv (fun u ↦ u * cos u - sin u) u = (-u) * sin u := by
  have hder : HasDerivAt (fun u ↦ u * cos u - sin u) _ u :=
    ((hasDerivAt_id' _).fun_mul (hasDerivAt_id' _).cos).fun_sub (hasDerivAt_id' _).sin
  rw [hder.deriv]
  ring

end DerivativesForTheParaxialAxialPoint
